import Mathlib

/-!
# Free energy of a round through-hole in a solid film

A solid film on a flat, rigid substrate is pierced by a round hole with a vertical wall. The film's volume is fixed, the material from the hole spreads evenly over the film, and elastic energy is left out. Rh is the radius of the hole, hh the thickness of the film before the hole exists, and gam the free energy per unit area of the film's free surface, the same for every orientation. Ac is the substrate area of a cell with one hole. th is the equilibrium contact angle, measured through the film and defined by Young's equation. dF is the free energy of the film with the hole minus that of the unbroken film, in the limit of a film much wider than the hole. In this limit, dF = π·gam·(2·hh·Rh − (1 − cos th)·Rh²).
-/

open Real

namespace FreeEnergyOfARoundThrough

/-- For a cell of finite area and a fixed film volume, the derivative of the hole wall's surface energy with respect to the hole radius is 2πγhA(A + πR²)/(A − πR²)², with R = Rh, h = hh, γ = gam and A = Ac. -/
theorem deriv_wall_energy_finite_cell (Rh hh gam Ac : ℝ) (hRh : 0 < Rh) (hhh : 0 < hh) (hgam : 0 < gam) (hAc : 0 < Ac)
    (hne : Ac - π * Rh ^ 2 ≠ 0) (hne1 : (Ac - π * Rh ^ 2) ^ 2 ≠ 0) :
    deriv (fun Rh ↦ 2 * π * gam * hh * Ac * Rh / (Ac - π * Rh ^ 2)) Rh = 2 * π * gam * hh * Ac * (Ac + π * Rh ^ 2) / (Ac - π * Rh ^ 2) ^ 2 := by
  have hder : HasDerivAt (fun Rh ↦ 2 * π * gam * hh * Ac * Rh / (Ac - π * Rh ^ 2)) _ Rh :=
    ((hasDerivAt_id' _).const_mul (2 * π * gam * hh * Ac)).fun_div ((((hasDerivAt_id' _).fun_pow 2).const_mul π).const_sub Ac) hne
  rw [hder.deriv]
  ring

/-- In a wide film, the derivative of the hole's free energy with respect to its radius is 2πγ[h − (1 − cos θ)R], with R = Rh, h = hh, γ = gam and θ = th. -/
theorem deriv_hole_energy_wide_film (Rh hh gam th : ℝ) (hRh : 0 < Rh) (hhh : 0 < hh) (hgam : 0 < gam) (hth : 0 < th) :
    deriv (fun Rh ↦ π * gam * (2 * hh * Rh - (1 - cos th) * Rh ^ 2)) Rh = 2 * π * gam * (hh - (1 - cos th) * Rh) := by
  have hder : HasDerivAt (fun Rh ↦ π * gam * (2 * hh * Rh - (1 - cos th) * Rh ^ 2)) _ Rh :=
    (((hasDerivAt_id' _).const_mul (2 * hh)).fun_sub (((hasDerivAt_id' _).fun_pow 2).const_mul (1 - cos th))).const_mul (π * gam)
  rw [hder.deriv]
  ring

/-- In a wide film, the free energy of the hole equals the constant πγh²/(1 − cos θ) minus πγ(1 − cos θ) times the square of the difference between the hole radius and h/(1 − cos θ), with h = hh, γ = gam and θ = th. -/
theorem hole_energy_eq_completed_square (Rh hh gam th dF : ℝ) (hRh : 0 < Rh) (hhh : 0 < hh) (hgam : 0 < gam) (hth : 0 < th)
    (hne : 1 - cos th ≠ 0) (edF : dF = π * gam * (2 * hh * Rh - (1 - cos th) * Rh ^ 2)) :
    dF = π * gam * hh ^ 2 / (1 - cos th) - π * gam * (1 - cos th) * (Rh - hh / (1 - cos th)) ^ 2 := by
  subst edF
  field_simp
  ring

end FreeEnergyOfARoundThrough
